import Mathlib

/-!
# Spherical Bessel relations for an impurity in a gapless semiconductor

An isolated, unscreened acceptor or donor sits in a gapless semiconductor modelled on grey tin, whose conduction and valence bands touch at zero wave vector. The spherical approximation is assumed: the cubic warping of the bands is neglected, and the four band-edge states are treated as an effective spin 3/2. In the channel of total angular momentum 3/2 (envelope plus effective spin) and even parity, the envelope has an L = 0 and an L = 2 component. Their radial functions are superpositions of the spherical Bessel functions j₀(kr) and j₂(kr), and derivatives with respect to r connect these with j₁(kr). Here r > 0 is the distance from the impurity and k > 0 the wave number. The symbols b0, b1 and b2 stand for the values j₀(kr), j₁(kr) and j₂(kr), written out in sines and cosines.
-/

open Real

namespace SphericalBesselRelationsForAnImpurity

/-- The derivative of j₀(kr) with respect to r is −k j₁(kr). -/
theorem deriv_j0_eq_neg_k_mul_j1 (r k b1 : ℝ) (hr : 0 < r) (hk : 0 < k)
    (eb1 : b1 = sin (k * r) / (k * r) ^ 2 - cos (k * r) / (k * r)) :
    deriv (fun r ↦ sin (k * r) / (k * r)) r = (-k) * b1 := by
  subst eb1
  have hder : HasDerivAt (fun r ↦ sin (k * r) / (k * r)) _ r :=
    ((hasDerivAt_id' _).const_mul k).sin.fun_div ((hasDerivAt_id' _).const_mul k) (by positivity)
  rw [hder.deriv]
  field_simp
  ring

/-- The derivative of j₂(kr) with respect to r, plus 3 j₂(kr)/r, equals k j₁(kr). -/
theorem deriv_j2_add_three_j2_div_r_eq_k_mul_j1 (r k b1 b2 : ℝ) (hr : 0 < r) (hk : 0 < k)
    (eb1 : b1 = sin (k * r) / (k * r) ^ 2 - cos (k * r) / (k * r))
    (eb2 : b2 = (3 / (k * r) ^ 3 - 1 / (k * r)) * sin (k * r) - 3 * cos (k * r) / (k * r) ^ 2) :
    deriv (fun r ↦ (3 / (k * r) ^ 3 - 1 / (k * r)) * sin (k * r) - 3 * cos (k * r) / (k * r) ^ 2) r + 3 * b2 / r = k * b1 := by
  subst eb2 eb1
  have hder : HasDerivAt (fun r ↦ (3 / (k * r) ^ 3 - 1 / (k * r)) * sin (k * r) - 3 * cos (k * r) / (k * r) ^ 2) _ r :=
    ((((hasDerivAt_const _ 3).fun_div (((hasDerivAt_id' _).const_mul k).fun_pow 3) (by positivity)).fun_sub ((hasDerivAt_const _ 1).fun_div ((hasDerivAt_id' _).const_mul k) (by positivity))).fun_mul ((hasDerivAt_id' _).const_mul k).sin).fun_sub ((((hasDerivAt_id' _).const_mul k).cos.const_mul 3).fun_div (((hasDerivAt_id' _).const_mul k).fun_pow 2) (by positivity))
  rw [hder.deriv]
  field_simp
  ring

/-- The derivative of j₁(kr) with respect to r, plus 2 j₁(kr)/r, equals k j₀(kr). -/
theorem deriv_j1_add_two_j1_div_r_eq_k_mul_j0 (r k b0 b1 : ℝ) (hr : 0 < r) (hk : 0 < k) (eb0 : b0 = sin (k * r) / (k * r))
    (eb1 : b1 = sin (k * r) / (k * r) ^ 2 - cos (k * r) / (k * r)) :
    deriv (fun r ↦ sin (k * r) / (k * r) ^ 2 - cos (k * r) / (k * r)) r + 2 * b1 / r = k * b0 := by
  subst eb1 eb0
  have hder : HasDerivAt (fun r ↦ sin (k * r) / (k * r) ^ 2 - cos (k * r) / (k * r)) _ r :=
    (((hasDerivAt_id' _).const_mul k).sin.fun_div (((hasDerivAt_id' _).const_mul k).fun_pow 2) (by positivity)).fun_sub (((hasDerivAt_id' _).const_mul k).cos.fun_div ((hasDerivAt_id' _).const_mul k) (by positivity))
  rw [hder.deriv]
  field_simp
  ring

/-- The derivative of j₁(kr) with respect to r, minus j₁(kr)/r, equals −k j₂(kr). -/
theorem deriv_j1_sub_j1_div_r_eq_neg_k_mul_j2 (r k b1 b2 : ℝ) (hr : 0 < r) (hk : 0 < k)
    (eb1 : b1 = sin (k * r) / (k * r) ^ 2 - cos (k * r) / (k * r))
    (eb2 : b2 = (3 / (k * r) ^ 3 - 1 / (k * r)) * sin (k * r) - 3 * cos (k * r) / (k * r) ^ 2) :
    deriv (fun r ↦ sin (k * r) / (k * r) ^ 2 - cos (k * r) / (k * r)) r - b1 / r = (-k) * b2 := by
  subst eb2 eb1
  have hder : HasDerivAt (fun r ↦ sin (k * r) / (k * r) ^ 2 - cos (k * r) / (k * r)) _ r :=
    (((hasDerivAt_id' _).const_mul k).sin.fun_div (((hasDerivAt_id' _).const_mul k).fun_pow 2) (by positivity)).fun_sub (((hasDerivAt_id' _).const_mul k).cos.fun_div ((hasDerivAt_id' _).const_mul k) (by positivity))
  rw [hder.deriv]
  field_simp
  ring

end SphericalBesselRelationsForAnImpurity
